import Mathlib

/-!
# Free energy and dielectric cusp of the Kittel antiferroelectric

A Kittel antiferroelectric has two sublattices with uniform polarisations P_a and P_b along one axis. Its free energy density is (g/2 + r·t)(P_a² + P_b²) + g·P_a·P_b + k(P_a⁴ + P_b⁴), with positive constants g, r and k. Here t = T − T_c is the temperature measured from the transition temperature T_c, and u = T_c − T is the distance below it. P = P_a + P_b is the total polarisation, A = P_a − P_b is the staggered polarisation, and GPA is the free energy density written in P and A. The static uniform susceptibility, dP/dE at zero macroscopic field E, is taken as 1/(g + r·t) at and above T_c and as 1/(g − 2r·t) below T_c.
-/

open Real

namespace FreeEnergyAndDielectricCuspOf

/-- The free energy density of the two sublattices, with polarisations (P + A)/2 and (P − A)/2, equals the expression GPA in the total and staggered polarisations. -/
theorem free_energy_in_total_and_staggered_polarisation (P A t g r k GPA : ℝ) (hg : 0 < g) (hr : 0 < r) (hk : 0 < k)
    (eGPA : GPA = (g + r * t) * P ^ 2 / 2 + r * t * A ^ 2 / 2 + k * (P ^ 4 + 6 * P ^ 2 * A ^ 2 + A ^ 4) / 8) :
    (g / 2 + r * t) * (((P + A) / 2) ^ 2 + ((P - A) / 2) ^ 2) + g * ((P + A) / 2) * ((P - A) / 2) + k * (((P + A) / 2) ^ 4 + ((P - A) / 2) ^ 4) = GPA := by
  subst eGPA
  ring

/-- Below T_c, the free energy density equals g·P²/2 + k·P²A²/2 plus a square term in P² + A² − 2r·u/k, minus the constant r²u²/(2k). -/
theorem free_energy_below_transition_as_completed_square (P A g r k u : ℝ) (hg : 0 < g) (hr : 0 < r) (hk : 0 < k) (hu : 0 < u) :
    (g + r * (-u)) * P ^ 2 / 2 + r * (-u) * A ^ 2 / 2 + k * (P ^ 4 + 6 * P ^ 2 * A ^ 2 + A ^ 4) / 8 = g * P ^ 2 / 2 + k * P ^ 2 * A ^ 2 / 2 + k * (P ^ 2 + A ^ 2 - 2 * r * u / k) ^ 2 / 8 - r ^ 2 * u ^ 2 / (2 * k) := by
  field_simp
  ring

/-- The susceptibility formula for temperatures at and above T_c has the temperature derivative −r/g² at T_c. -/
theorem susceptibility_slope_at_transition_upper_branch (g r : ℝ) (hg : 0 < g) (hr : 0 < r) (hne : g + r * 0 ≠ 0) :
    deriv (fun t ↦ 1 / (g + r * t)) 0 = (-r) / g ^ 2 := by
  have hder : HasDerivAt (fun t ↦ 1 / (g + r * t)) _ 0 :=
    (hasDerivAt_const _ 1).fun_div (((hasDerivAt_id' _).const_mul r).const_add g) (by positivity)
  rw [hder.deriv]
  ring

/-- The susceptibility formula for temperatures below T_c, continued to T_c, has the temperature derivative 2r/g² there. -/
theorem susceptibility_slope_at_transition_lower_branch (g r : ℝ) (hg : 0 < g) (hr : 0 < r) (hne : g - 2 * r * 0 ≠ 0) :
    deriv (fun t ↦ 1 / (g - 2 * r * t)) 0 = 2 * r / g ^ 2 := by
  have hder : HasDerivAt (fun t ↦ 1 / (g - 2 * r * t)) _ 0 :=
    (hasDerivAt_const _ 1).fun_div (((hasDerivAt_id' _).const_mul (2 * r)).const_sub g) (by positivity)
  rw [hder.deriv]
  ring

end FreeEnergyAndDielectricCuspOf
